import Mathlib

/-!
# Charging and electrical drift of a dielectric sphere in a gas

A homogeneous dielectric sphere in a gas collects positive ions in a uniform electric field, which also pulls it along. The ions follow the field lines, and their charge spreads evenly over the surface. The drag is Stokes drag divided by a slip factor.

Ef is the field strength far from the sphere, a the sphere's radius, d its diameter, K its relative permittivity, q its charge and mass its mass. ep is the vacuum permittivity, also used for the gas. r is the distance from the centre and x the cosine of the angle from the field direction. t is time, and tau = 4·ep/(n·e·Z) is the charging time, with n the ion density far upstream, e the elementary charge and Z the ion mobility. eta is the gas viscosity, Cs the slip factor, w the speed relative to the gas, taup = mass·Cs/(3π·eta·d) its relaxation time, and vsym the terminal speed at the charge limit.
-/

open Real

namespace ChargingAndElectricalDriftOfA

/-- At r = a, the potential outside the charged dielectric sphere equals the potential inside it. -/
theorem potential_continuous_at_sphere_surface (a Ef q ep K x : ℝ) (ha : 0 < a) (hEf : 0 < Ef) (hq : 0 < q) (hep : 0 < ep) (hK : 0 < K)
    (hx : 0 < x) :
    (-Ef) * a * x + (K - 1) / (K + 2) * a ^ 3 * Ef * x / a ^ 2 + q / (4 * π * ep * a) = (-3) * Ef / (K + 2) * a * x + q / (4 * π * ep * a) := by
  field_simp
  ring

/-- For the given potentials, the radial electric displacement just outside the sphere minus that just inside equals the free surface charge density q/(4πa²). -/
theorem displacement_jump_eq_surface_charge_density (a Ef q ep K x : ℝ) (ha : 0 < a) (hEf : 0 < Ef) (hq : 0 < q) (hep : 0 < ep) (hK : 0 < K)
    (hx : 0 < x) :
    (-ep) * deriv (fun r ↦ (-Ef) * r * x + (K - 1) / (K + 2) * a ^ 3 * Ef * x / r ^ 2 + q / (4 * π * ep * r)) a + ep * K * deriv (fun r ↦ (-3) * Ef / (K + 2) * r * x + q / (4 * π * ep * a)) a = q / (4 * π * a ^ 2) := by
  have hder1 : HasDerivAt (fun r ↦ (-Ef) * r * x + (K - 1) / (K + 2) * a ^ 3 * Ef * x / r ^ 2 + q / (4 * π * ep * r)) _ a :=
    ((((hasDerivAt_id' _).const_mul (-Ef)).mul_const x).fun_add ((hasDerivAt_const _ ((K - 1) / (K + 2) * a ^ 3 * Ef * x)).fun_div ((hasDerivAt_id' _).fun_pow 2) (by positivity))).fun_add ((hasDerivAt_const _ q).fun_div ((hasDerivAt_id' _).const_mul (4 * π * ep)) (by positivity))
  have hder2 : HasDerivAt (fun r ↦ (-3) * Ef / (K + 2) * r * x + q / (4 * π * ep * a)) _ a :=
    (((hasDerivAt_id' _).const_mul ((-3) * Ef / (K + 2))).mul_const x).add_const (q / (4 * π * ep * a))
  rw [hder1.deriv, hder2.deriv]
  field_simp
  ring

/-- The charge as a fraction of its limit, u = t/(t + tau), satisfies the charging equation du/dt = (1 − u)²/tau. -/
theorem charge_fraction_satisfies_charging_equation (t tau : ℝ) (ht : 0 < t) (htau : 0 < tau) :
    deriv (fun t ↦ t / (t + tau)) t = (1 - t / (t + tau)) ^ 2 / tau := by
  have hder : HasDerivAt (fun t ↦ t / (t + tau)) _ t :=
    (hasDerivAt_id' _).fun_div ((hasDerivAt_id' _).add_const tau) (by positivity)
  rw [hder.deriv]
  field_simp
  ring

/-- For a sphere of constant charge q, the speed w = q·Ef·Cs/(3π·eta·d)·(1 − exp(−t/taup)) satisfies the equation of motion: mass times acceleration equals electric force minus drag. -/
theorem speed_satisfies_equation_of_motion (Ef q t d eta Cs mass taup w : ℝ) (hEf : 0 < Ef) (hq : 0 < q) (ht : 0 < t) (hd : 0 < d)
    (heta : 0 < eta) (hCs : 0 < Cs) (hmass : 0 < mass)
    (etaup : taup = mass * Cs / (3 * π * eta * d))
    (ew : w = q * Ef * Cs / (3 * π * eta * d) * (1 - exp ((-t) / taup))) :
    mass * deriv (fun t ↦ q * Ef * Cs / (3 * π * eta * d) * (1 - exp ((-t) / (mass * Cs / (3 * π * eta * d))))) t = q * Ef - 3 * π * eta * d * w / Cs := by
  subst ew etaup
  have hder : HasDerivAt (fun t ↦ q * Ef * Cs / (3 * π * eta * d) * (1 - exp ((-t) / (mass * Cs / (3 * π * eta * d))))) _ t :=
    (((hasDerivAt_id' _).fun_neg.div_const (mass * Cs / (3 * π * eta * d))).exp.const_sub 1).const_mul (q * Ef * Cs / (3 * π * eta * d))
  rw [hder.deriv]
  field_simp
  ring

/-- Inserting the charge limit 12π·ep·K·(d/2)²·Ef/(K + 2) for q in the terminal speed q·Ef·Cs/(3π·eta·d) gives vsym = ep·K·d·Ef²·Cs/((K + 2)·eta). -/
theorem terminal_speed_at_charge_limit (Ef ep K d eta Cs vsym : ℝ) (hEf : 0 < Ef) (hep : 0 < ep) (hK : 0 < K) (hd : 0 < d)
    (heta : 0 < eta) (hCs : 0 < Cs)
    (evsym : vsym = ep * K * d * Ef ^ 2 * Cs / ((K + 2) * eta)) :
    12 * π * ep * K * (d / 2) ^ 2 * Ef / (K + 2) * Ef * Cs / (3 * π * eta * d) = vsym := by
  subst evsym
  field_simp
  ring

/-- The relative sensitivity of the terminal speed vsym to the relative permittivity, (K/vsym)·∂vsym/∂K, equals 2/(K + 2). -/
theorem relative_sensitivity_of_terminal_speed_to_permittivity (Ef ep K d eta Cs vsym : ℝ) (hEf : 0 < Ef) (hep : 0 < ep) (hK : 0 < K) (hd : 0 < d)
    (heta : 0 < eta) (hCs : 0 < Cs)
    (evsym : vsym = ep * K * d * Ef ^ 2 * Cs / ((K + 2) * eta)) :
    K * deriv (fun K ↦ ep * K * d * Ef ^ 2 * Cs / ((K + 2) * eta)) K / vsym = 2 / (K + 2) := by
  subst evsym
  have hder : HasDerivAt (fun K ↦ ep * K * d * Ef ^ 2 * Cs / ((K + 2) * eta)) _ K :=
    (((((hasDerivAt_id' _).const_mul ep).mul_const d).mul_const (Ef ^ 2)).mul_const Cs).fun_div (((hasDerivAt_id' _).add_const 2).mul_const eta) (by positivity)
  rw [hder.deriv]
  field_simp
  ring

end ChargingAndElectricalDriftOfA
